import Mathlib

/-!
# Crossover width between a barrier-lined and a barrierless metal line

Two lines of length L and height H fill trenches of equal width. Line 1 is metal 1 of width x, with a non-conducting barrier of thickness tt on each sidewall. Line 2 is metal 2 across the whole trench width x+2·tt. The metals are ohmic, with resistivities at metal width s assumed to be p1+q1/s and p2+q2/s, where the constants are positive. The resistances R₁ and R₂ are each L/H times resistivity divided by metal width.

For p2 > p1, the crossover R₁ = R₂ occurs at the positive root of the cubic Q(x) = x³+AA·x²−BB·x−CC, where
AA = (q2−q1+2·tt·(p2−2·p1))/(p2−p1),
BB = 4·tt·(p1·tt+q1)/(p2−p1),
CC = 4·tt²·q1/(p2−p1).
The variable y = x+AA/3 is the shifted width of metal 1.
-/

open Real

namespace CrossoverWidthBetweenABarrierLined

/-- The scaled resistance difference (H/L)·(R₁−R₂), multiplied by the squares of both metal widths, equals (x+2·tt)²·(p1·x+q1) − x²·(p2·x+2·tt·p2+q2). -/
theorem resistance_difference_with_denominators_cleared (x tt p1 p2 q1 q2 : ℝ) (hx : 0 < x) (htt : 0 < tt) (hp1 : 0 < p1) (hp2 : 0 < p2)
    (hq1 : 0 < q1) (hq2 : 0 < q2) :
    x ^ 2 * (x + 2 * tt) ^ 2 * ((p1 + q1 / x) / x - (p2 + q2 / (x + 2 * tt)) / (x + 2 * tt)) = (x + 2 * tt) ^ 2 * (p1 * x + q1) - x ^ 2 * (p2 * x + 2 * tt * p2 + q2) := by
  field_simp

/-- Expanded in powers of the width x of metal 1, the scaled resistance difference with its denominators cleared is the negative of (p2−p1)·x³ + (q2−q1+2·tt·(p2−2·p1))·x² − 4·tt·(p1·tt+q1)·x − 4·tt²·q1. -/
theorem cleared_resistance_difference_expanded_in_metal_width (x tt p1 p2 q1 q2 : ℝ) (hx : 0 < x) (htt : 0 < tt) (hp1 : 0 < p1) (hp2 : 0 < p2)
    (hq1 : 0 < q1) (hq2 : 0 < q2) :
    (x + 2 * tt) ^ 2 * (p1 * x + q1) - x ^ 2 * (p2 * (x + 2 * tt) + q2) = -((p2 - p1) * x ^ 3 + (q2 - q1 + 2 * tt * (p2 - 2 * p1)) * x ^ 2 - 4 * tt * (p1 * tt + q1) * x - 4 * tt ^ 2 * q1) := by
  ring

/-- For positive y, AA, BB and CC, substituting x = y−AA/3 turns the crossover cubic Q into y³−3·m²·y−q, where m = √(AA²+3·BB)/3 and q = CC−AA·BB/3−2·AA³/27. -/
theorem shift_removes_quadratic_term_of_crossover_cubic (y AA BB CC : ℝ) (hy : 0 < y) (hAA : 0 < AA) (hBB : 0 < BB) (hCC : 0 < CC) :
    (y - AA / 3) ^ 3 + AA * (y - AA / 3) ^ 2 - BB * (y - AA / 3) - CC = y ^ 3 - 3 * (√(AA ^ 2 + 3 * BB) / 3) ^ 2 * y - (CC - AA * BB / 3 - 2 * AA ^ 3 / 27) := by
  field_simp
  rw [Real.sq_sqrt (by positivity)]
  ring

/-- The negative derivative of the scaled resistance (H/L)·R₁ = (p1·x+q1)/x² with respect to the metal width x equals p1/x² + 2·q1/x³. -/
theorem negative_slope_of_lined_resistance_in_metal_width (x p1 q1 : ℝ) (hx : 0 < x) (hp1 : 0 < p1) (hq1 : 0 < q1) :
    -deriv (fun x ↦ (p1 * x + q1) / x ^ 2) x = p1 / x ^ 2 + 2 * q1 / x ^ 3 := by
  have hder : HasDerivAt (fun x ↦ (p1 * x + q1) / x ^ 2) _ x :=
    (((hasDerivAt_id' _).const_mul p1).add_const q1).fun_div ((hasDerivAt_id' _).fun_pow 2) (by positivity)
  rw [hder.deriv]
  field_simp
  ring

end CrossoverWidthBetweenABarrierLined
